import Mathlib

/-!
# Zero mode and running quartic coupling in lattice φ⁴ theory

A real scalar field φ on a periodic hypercubic lattice has, in units of k_BT, a gradient energy and the site energy r₀φ²/2 + uφ⁴/24, with u > 0. The field is split into its uniform part m, the order parameter, and deviations that sum to zero over the sites. For three sites the deviations are s1, s2 and −(s1 + s2).

In four dimensions the non-uniform modes are removed in thin shells of wave number |k| = e^(−l), starting from |k| = 1. To one loop the quartic coupling u(l) then obeys du/dl = −bb·u², which is taken as given. Here l = −ln|k| is the logarithmic scale, g is the coupling at l = 0, and bb is the one-loop coefficient. Its value is 3/(16π²), but in the theorem it is any positive number.
-/

open Real

namespace ZeroModeAndRunningQuarticCoupling

/-- For three sites with field values m + s1, m + s2 and m − s1 − s2, the sum of the fourth powers equals 3m⁴, plus 6m² times the sum of the squared deviations, plus 4m times the sum of their cubes, plus the sum of their fourth powers. No term linear in the deviations appears. -/
theorem three_site_quartic_sum_has_no_term_linear_in_deviations (m s1 s2 : ℝ) :
    (m + s1) ^ 4 + (m + s2) ^ 4 + (m - s1 - s2) ^ 4 = 3 * m ^ 4 + 6 * m ^ 2 * (s1 ^ 2 + s2 ^ 2 + (s1 + s2) ^ 2) + 4 * m * (s1 ^ 3 + s2 ^ 3 - (s1 + s2) ^ 3) + s1 ^ 4 + s2 ^ 4 + (s1 + s2) ^ 4 := by
  ring

/-- For positive g, bb and l, the running coupling u(l) = g/(1 + bb·g·l) satisfies the one-loop flow equation du/dl = −bb·u(l)². -/
theorem running_coupling_solves_one_loop_flow_equation (g l bb : ℝ) (hg : 0 < g) (hl : 0 < l) (hbb : 0 < bb) :
    deriv (fun l ↦ g / (1 + bb * g * l)) l = (-bb) * (g / (1 + bb * g * l)) ^ 2 := by
  have hder : HasDerivAt (fun l ↦ g / (1 + bb * g * l)) _ l :=
    (hasDerivAt_const _ g).fun_div (((hasDerivAt_id' _).const_mul (bb * g)).const_add 1) (by positivity)
  rw [hder.deriv]
  field_simp
  ring

end ZeroModeAndRunningQuarticCoupling
